import Mathlib

/-!
# Rotational weights of general rank-3 and rank-4 tensors

A general three-dimensional tensor, with no index symmetries, splits under proper rotations into irreducible parts of weight j. In the spherical basis each index carries m = −1, 0 or 1, these values add, and a part of weight j contains each m from −j to j once. The theorems are algebraic identities between the generating functions that record this m content. The symbol x is a positive real variable whose exponent marks m. The symbols w1, w2, w3 and w4 are the sums of xᵐ over m = −j, …, j for the weights j = 1, 2, 3 and 4; weight 0 corresponds to the constant 1. Since w1 = 1/x + 1 + x also describes a single index, the coefficient of xᵐ in w1ⁿ counts the components of a rank-n tensor with total m.
-/

open Real

namespace RotationalWeightsOfGeneralRankAnd

/-- The rank-3 generating function w1³ has the coefficients 7, 6, 3 and 1 for total m = 0, ±1, ±2 and ±3, respectively. -/
theorem rank_three_generating_function_expansion (x w1 : ℝ) (hx : 0 < x) (ew1 : w1 = 1 / x + 1 + x) :
    w1 ^ 3 = 7 + 6 * (x + 1 / x) + 3 * (x ^ 2 + 1 / x ^ 2) + x ^ 3 + 1 / x ^ 3 := by
  subst ew1
  field_simp
  ring

/-- The rank-3 generating function w1³ equals the sum of the generating functions of weights 0, 1, 2 and 3, taken 1, 3, 2 and 1 times, respectively. -/
theorem rank_three_generating_function_as_sum_of_weights (x w1 w2 w3 : ℝ) (hx : 0 < x) (ew1 : w1 = 1 / x + 1 + x)
    (ew2 : w2 = w1 + x ^ 2 + 1 / x ^ 2) (ew3 : w3 = w2 + x ^ 3 + 1 / x ^ 3) :
    w1 ^ 3 = 1 + 3 * w1 + 2 * w2 + w3 := by
  subst ew3 ew2 ew1
  field_simp
  ring

/-- The rank-4 generating function w1⁴ equals the sum of the generating functions of weights 0, 1, 2, 3 and 4, taken 3, 6, 6, 3 and 1 times, respectively. -/
theorem rank_four_generating_function_as_sum_of_weights (x w1 w2 w3 w4 : ℝ) (hx : 0 < x) (ew1 : w1 = 1 / x + 1 + x)
    (ew2 : w2 = w1 + x ^ 2 + 1 / x ^ 2) (ew3 : w3 = w2 + x ^ 3 + 1 / x ^ 3)
    (ew4 : w4 = w3 + x ^ 4 + 1 / x ^ 4) :
    w1 ^ 4 = 3 + 6 * w1 + 6 * w2 + 3 * w3 + w4 := by
  subst ew4 ew3 ew2 ew1
  field_simp
  ring

end RotationalWeightsOfGeneralRankAnd
